# With a bare band filling [−W, W], the half-filled Hubbard-I gap is √(W² + U²) − W, positive for every U > 0

Take a half-filled, single-orbital Hubbard-I calculation without magnetic order, with a bare density of states symmetric about zero. To read off the gap, one evaluates the upper branch at the bottom of the bare band and the lower branch at its top, and subtracts. No scan over the band is needed, because both branches increase strictly with the bare band energy. The result is positive for every repulsion $U>0$, so within this approximation a gap at small $U$ is no sign that a critical interaction has been passed.

In Lean 4 with Mathlib:

```lean
import Mathlib

open Set

namespace HubbardOneGap
```

## Atom and lattice

Energies $\omega$ are real and measured from the chemical potential. The half-filled, spin-symmetric atom has a removal level at $-U/2$ and an addition level at $U/2$. Each has weight $1/2$, because the opposite spin is present half of the time:

$$G(\omega)=\frac{1/2}{\omega-U/2}+\frac{1/2}{\omega+U/2}=\frac{\omega}{\omega^2-U^2/4}.$$

This function is taken as the definition; it is not derived from a Hamiltonian.

```lean
/-- Green's function of the half-filled Hubbard atom, with energies measured from the
chemical potential; its domain is `ω ≠ U/2` and `ω ≠ -U/2`. -/
noncomputable def atomicG (U ω : ℝ) : ℝ :=
  (1 / 2) / (ω - U / 2) + (1 / 2) / (ω + U / 2)
```

Hubbard-I keeps the atomic self-energy and adds the bare band energy $t$ (a band energy, not a hopping amplitude), which gives $G/(1-tG)$.

```lean
/-- Hubbard-I lattice Green's function at bare band energy `t`; its domain is
`ω ≠ U/2`, `ω ≠ -U/2` and `1 - t * atomicG U ω ≠ 0`. -/
noncomputable def latticeG (U t ω : ℝ) : ℝ :=
  atomicG U ω / (1 - t * atomicG U ω)
```

With $r=\sqrt{t^2+U^2}$, the two branches are $E(t)=(t+r)/2$ and $F(t)=(t-r)/2$.

```lean
/-- Upper Hubbard-I branch as a function of the bare band energy `t`. -/
noncomputable def upperBand (U t : ℝ) : ℝ := (t + √(t ^ 2 + U ^ 2)) / 2

/-- Lower Hubbard-I branch as a function of the bare band energy `t`. -/
noncomputable def lowerBand (U t : ℝ) : ℝ := (t - √(t ^ 2 + U ^ 2)) / 2
```

The upper branch carries the spectral weight $Z=(1+t/r)/2$, and the lower one $1-Z$.

```lean
/-- Spectral weight of the upper branch; its domain is `(t, U) ≠ (0, 0)`. -/
noncomputable def upperWeight (U t : ℝ) : ℝ := (1 + t / √(t ^ 2 + U ^ 2)) / 2
```

The bare band is the whole interval $[-W,W]$, so $W$ is half the bandwidth. Its density of states is taken to be symmetric about zero; the lower branch then holds half of the total spectral weight, and the lattice, like the atom, is half-filled with the chemical potential at zero. The gap is the infimum of $E$ minus the supremum of $F$ over that interval, with the two edges allowed to lie at different $t$.

```lean
/-- Gap between the branches when the bare band fills `[-W, W]`, for `W ≥ 0`: the infimum of
the upper branch minus the supremum of the lower branch. -/
noncomputable def bandGap (U W : ℝ) : ℝ :=
  sInf (upperBand U '' Icc (-W) W) - sSup (lowerBand U '' Icc (-W) W)
```

## Poles and weights

Since $t^2<t^2+U^2$, taking roots gives $|t|<r$. The positivity of the weights, the monotonicity and the gap all rest on this inequality.

```lean
/-- For `U > 0` the square root in the branches exceeds the bare band energy in modulus. -/
theorem abs_lt_root {U : ℝ} (hU : 0 < U) (t : ℝ) : |t| < √(t ^ 2 + U ^ 2) := by
  apply Real.lt_sqrt_of_sq_lt
  rw [sq_abs]
  have : 0 < U ^ 2 := by positivity
  linarith
```

Away from $\omega=\pm U/2$, multiplying the denominator by $\omega^2-U^2/4$ gives

$$(1-tG)\left(\omega^2-\tfrac{U^2}{4}\right)=\omega^2-t\omega-\tfrac{U^2}{4}=(\omega-E)(\omega-F),$$

because $E+F=t$ and $EF=(t^2-r^2)/4=-U^2/4$. In the proof, `e₁` and `e₂` clear the two atomic fractions, `hr` supplies $r^2=t^2+U^2$, and `linear_combination` adds them up.

```lean
/-- Away from the atomic levels, the Hubbard-I denominator times `(ω - U/2)(ω + U/2)` is the
quadratic polynomial whose roots are the two branches. -/
theorem denominator_factor {U ω : ℝ} (t : ℝ) (h₁ : ω ≠ U / 2) (h₂ : ω ≠ -(U / 2)) :
    (1 - t * atomicG U ω) * ((ω - U / 2) * (ω + U / 2))
      = (ω - upperBand U t) * (ω - lowerBand U t) := by
  have e₁ : (1 / 2) / (ω - U / 2) * (ω - U / 2) = 1 / 2 :=
    div_mul_cancel₀ _ (sub_ne_zero.2 h₁)
  have e₂ : (1 / 2) / (ω + U / 2) * (ω + U / 2) = 1 / 2 :=
    div_mul_cancel₀ _ (fun h => h₂ (by linarith))
  have hr : √(t ^ 2 + U ^ 2) ^ 2 = t ^ 2 + U ^ 2 := Real.sq_sqrt (by positivity)
  unfold atomicG upperBand lowerBand
  linear_combination (-t * (ω + U / 2)) * e₁ + (-t * (ω - U / 2)) * e₂ + (1 / 4) * hr
```

The factor $\omega^2-U^2/4$ is nonzero there, so $1-tG$ vanishes exactly when $\omega=E$ or $\omega=F$. At $t=0$ the branches coincide with the excluded atomic levels, and the denominator, equal to 1, has no zero.

```lean
/-- Away from the atomic levels, the Hubbard-I denominator vanishes exactly on the two
branches. -/
theorem pole_iff {U ω : ℝ} (t : ℝ) (h₁ : ω ≠ U / 2) (h₂ : ω ≠ -(U / 2)) :
    1 - t * atomicG U ω = 0 ↔ ω = upperBand U t ∨ ω = lowerBand U t := by
  have key := denominator_factor t h₁ h₂
  have hab : (ω - U / 2) * (ω + U / 2) ≠ 0 :=
    mul_ne_zero (sub_ne_zero.2 h₁) (fun h => h₂ (by linarith))
  rw [← sub_eq_zero (b := upperBand U t), ← sub_eq_zero (b := lowerBand U t),
    ← mul_eq_zero, ← key]
  constructor
  · intro h
    rw [h, zero_mul]
  · intro h
    exact (mul_eq_zero.1 h).resolve_right hab
```

Since $G\,(\omega^2-U^2/4)=\omega$, the lattice function is a single fraction, which splits into two poles:

$$\frac{G}{1-tG}=\frac{\omega}{(\omega-E)(\omega-F)}=\frac{Z}{\omega-E}+\frac{1-Z}{\omega-F}.$$

The residue at $E$ is $E/(E-F)=\tfrac12\left(1+\tfrac{E+F}{E-F}\right)=\tfrac12(1+t/r)=Z$, and the residue at $F$ is $-F/(E-F)=1-Z$. Both are positive because $-1<t/r<1$. The steps `hfrac` and `partialFrac` are these two equalities.

```lean
/-- Lehmann form of the Hubbard-I Green's function for `U > 0`, away from the atomic levels and
the branches: two poles whose weights are both positive and add up to one. -/
theorem lehmann_form {U t ω : ℝ} (hU : 0 < U) (h₁ : ω ≠ U / 2) (h₂ : ω ≠ -(U / 2))
    (hE : ω ≠ upperBand U t) (hF : ω ≠ lowerBand U t) :
    latticeG U t ω = upperWeight U t / (ω - upperBand U t)
        + (1 - upperWeight U t) / (ω - lowerBand U t)
      ∧ 0 < upperWeight U t ∧ 0 < 1 - upperWeight U t := by
  have hlt := abs_lt.1 (abs_lt_root hU t)
  have hr : 0 < √(t ^ 2 + U ^ 2) := lt_of_le_of_lt (abs_nonneg t) (abs_lt_root hU t)
  refine ⟨?_, ?_, ?_⟩
  · have key := denominator_factor t h₁ h₂
    have hne : 1 - t * atomicG U ω ≠ 0 := fun h =>
      ((pole_iff t h₁ h₂).1 h).elim hE hF
    have hprod : (ω - upperBand U t) * (ω - lowerBand U t) ≠ 0 :=
      mul_ne_zero (sub_ne_zero.2 hE) (sub_ne_zero.2 hF)
    have hG : atomicG U ω * ((ω - U / 2) * (ω + U / 2)) = ω := by
      have e₁ : (1 / 2) / (ω - U / 2) * (ω - U / 2) = 1 / 2 :=
        div_mul_cancel₀ _ (sub_ne_zero.2 h₁)
      have e₂ : (1 / 2) / (ω + U / 2) * (ω + U / 2) = 1 / 2 :=
        div_mul_cancel₀ _ (fun h => h₂ (by linarith))
      unfold atomicG
      linear_combination (ω + U / 2) * e₁ + (ω - U / 2) * e₂
    -- the lattice function as a single fraction
    have hfrac : latticeG U t ω = ω / ((ω - upperBand U t) * (ω - lowerBand U t)) := by
      rw [latticeG, div_eq_div_iff hne hprod, ← key]
      linear_combination (1 - t * atomicG U ω) * hG
    -- partial fractions for two distinct poles
    have partialFrac : ∀ e f : ℝ, e - f ≠ 0 → ω - e ≠ 0 → ω - f ≠ 0 →
        ω / ((ω - e) * (ω - f)) = (1 + (e + f) / (e - f)) / 2 / (ω - e)
          + (1 - (1 + (e + f) / (e - f)) / 2) / (ω - f) := by
      intro e f h h' h''
      field_simp
      ring
    have hs : upperBand U t + lowerBand U t = t := by unfold upperBand lowerBand; ring
    have hd : upperBand U t - lowerBand U t = √(t ^ 2 + U ^ 2) := by
      unfold upperBand lowerBand; ring
    have h := partialFrac (upperBand U t) (lowerBand U t) (by rw [hd]; exact hr.ne')
      (sub_ne_zero.2 hE) (sub_ne_zero.2 hF)
    rw [hs, hd] at h
    rw [hfrac, h, upperWeight]
  · have : -1 < t / √(t ^ 2 + U ^ 2) := by rw [lt_div_iff₀ hr]; linarith [hlt.1]
    unfold upperWeight
    linarith
  · have : t / √(t ^ 2 + U ^ 2) < 1 := by rw [div_lt_iff₀ hr]; linarith [hlt.2]
    unfold upperWeight
    linarith
```

## Both branches rise with the bare energy

Take $s<t$ and write $a=\sqrt{s^2+U^2}$, $b=\sqrt{t^2+U^2}$. Since $b^2-a^2=t^2-s^2$,

$$\bigl[(t+b)-(s+a)\bigr](a+b)=(t-s)(a+b+t+s).$$

Here $a+s>0$ and $b+t>0$, so the right side is positive. As $a+b>0$, the bracket, which is $2[E(t)-E(s)]$, is positive too. Particle-hole symmetry, $F(t)=-E(-t)$, carries the result to the lower branch.

```lean
/-- For `U > 0` both Hubbard-I branches increase strictly with the bare band energy. -/
theorem bands_strictMono {U : ℝ} (hU : 0 < U) :
    StrictMono (upperBand U) ∧ StrictMono (lowerBand U) := by
  have hup : StrictMono (upperBand U) := by
    intro s t hst
    have hs := abs_lt.1 (abs_lt_root hU s)
    have ht := abs_lt.1 (abs_lt_root hU t)
    have ha : √(s ^ 2 + U ^ 2) ^ 2 = s ^ 2 + U ^ 2 := Real.sq_sqrt (by positivity)
    have hb : √(t ^ 2 + U ^ 2) ^ 2 = t ^ 2 + U ^ 2 := Real.sq_sqrt (by positivity)
    unfold upperBand
    set a := √(s ^ 2 + U ^ 2)
    set b := √(t ^ 2 + U ^ 2)
    have hab : 0 < a + b := by linarith [hs.1, hs.2, ht.1, ht.2]
    -- the increment times a + b is a product of positive factors
    have hpos : 0 < (t - s) * (a + b + t + s) :=
      mul_pos (by linarith) (by linarith [hs.1, ht.1])
    have heq : (t + b - (s + a)) * (a + b) = (t - s) * (a + b + t + s) := by
      linear_combination hb - ha
    rw [← heq] at hpos
    have := (mul_pos_iff_of_pos_right hab).1 hpos
    linarith
  refine ⟨hup, fun s t hst => ?_⟩
  -- particle-hole symmetry exchanges the branches
  have hsym : ∀ x, lowerBand U x = -upperBand U (-x) := by
    intro x
    simp only [lowerBand, upperBand, neg_sq]
    ring
  rw [hsym, hsym]
  exact neg_lt_neg (hup (neg_lt_neg hst))
```

## Band edges and gap

The minimum of $E$ is therefore at $t=-W$ and the maximum of $F$ at $t=W$:

$$E(-W)=\frac{\sqrt{W^2+U^2}-W}{2},\qquad F(W)=\frac{W-\sqrt{W^2+U^2}}{2}.$$

`IsLeast` and `IsGreatest` say that these values are attained and bound the branch over the whole band.

```lean
/-- Band edges for `U > 0` and `W ≥ 0`: the minimum of the upper branch and the maximum of the
lower branch over `[-W, W]`. -/
theorem band_edges {U W : ℝ} (hU : 0 < U) (hW : 0 ≤ W) :
    IsLeast (upperBand U '' Icc (-W) W) ((√(W ^ 2 + U ^ 2) - W) / 2)
      ∧ IsGreatest (lowerBand U '' Icc (-W) W) ((W - √(W ^ 2 + U ^ 2)) / 2) := by
  have hE : upperBand U (-W) = (√(W ^ 2 + U ^ 2) - W) / 2 := by
    simp only [upperBand, neg_sq]
    ring
  constructor
  · refine ⟨⟨-W, ⟨le_rfl, by linarith⟩, hE⟩, ?_⟩
    rintro _ ⟨t, ht, rfl⟩
    rw [← hE]
    exact (bands_strictMono hU).1.monotone ht.1
  · refine ⟨⟨W, ⟨by linarith, le_rfl⟩, rfl⟩, ?_⟩
    rintro _ ⟨t, ht, rfl⟩
    exact (bands_strictMono hU).2.monotone ht.2
```

Subtracting gives the gap

$$\Delta=\sqrt{W^2+U^2}-W>0,$$

where positivity is $|t|<r$ at $t=W$. For $W=0$ it is the atomic value $U$. This is a property of the Hubbard-I approximation and does not settle whether the Hubbard model itself is insulating at a given $U$.

```lean
/-- For every `U > 0` and `W ≥ 0` the half-filled Hubbard-I gap equals `√(W² + U²) - W` and is
positive. -/
theorem hubbardI_gap {U W : ℝ} (hU : 0 < U) (hW : 0 ≤ W) :
    bandGap U W = √(W ^ 2 + U ^ 2) - W ∧ 0 < bandGap U W := by
  have h : bandGap U W = √(W ^ 2 + U ^ 2) - W := by
    rw [bandGap, (band_edges hU hW).1.csInf_eq, (band_edges hU hW).2.csSup_eq]
    ring
  refine ⟨h, ?_⟩
  rw [h]
  linarith [(abs_lt.1 (abs_lt_root hU W)).2]
```

For $W>0$, squaring $\Delta+W=\sqrt{W^2+U^2}$ gives $U^2=\Delta^2+2W\Delta$. Hence $U^2-2W\Delta=\Delta^2>0$, which is the upper bound below. Also $\sqrt{W^2+U^2}<W+U$ means $\Delta<U$, so $\Delta(2W+U)-U^2=\Delta(U-\Delta)>0$, which is the lower bound:

$$\frac{U^2}{2W+U}<\Delta<\frac{U^2}{2W}.$$

At fixed $U$ the gap thus tends to zero as the band widens, but it does not close at any finite $W$. In the proof, `nlinarith` is given the product $UW>0$ for $\sqrt{W^2+U^2}<W+U$, since $(W+U)^2=W^2+U^2+2UW$, and then $\Delta(U-\Delta)$ and $\Delta^2$ for the two bounds.

```lean
/-- For `U > 0` and `W > 0` the gap lies strictly between `U²/(2W + U)` and `U²/(2W)`. -/
theorem gap_bounds {U W : ℝ} (hU : 0 < U) (hW : 0 < W) :
    U ^ 2 / (2 * W + U) < bandGap U W ∧ bandGap U W < U ^ 2 / (2 * W) := by
  have hpos := (hubbardI_gap hU hW.le).2
  rw [(hubbardI_gap hU hW.le).1] at hpos ⊢
  have hr : √(W ^ 2 + U ^ 2) ^ 2 = W ^ 2 + U ^ 2 := Real.sq_sqrt (by positivity)
  have hlt : √(W ^ 2 + U ^ 2) < W + U := by
    rw [Real.sqrt_lt' (by linarith)]
    nlinarith [mul_pos hU hW]
  constructor
  · rw [div_lt_iff₀ (by linarith)]
    nlinarith [mul_pos hpos (sub_pos.2 hlt)]
  · rw [lt_div_iff₀ (by linarith)]
    nlinarith [mul_pos hpos hpos]

end HubbardOneGap
```

```lean
#print axioms HubbardOneGap.lehmann_form
#print axioms HubbardOneGap.hubbardI_gap
#print axioms HubbardOneGap.gap_bounds
```

```
'HubbardOneGap.lehmann_form' depends on axioms: [propext, Classical.choice, Quot.sound]
'HubbardOneGap.hubbardI_gap' depends on axioms: [propext, Classical.choice, Quot.sound]
'HubbardOneGap.gap_bounds' depends on axioms: [propext, Classical.choice, Quot.sound]
```
